import Mathlib

/-!
# The P86 gradient term and Temple's bound for a two-electron density

In atomic units, for a spin-unpolarised density n, the P86 correlation functional adds to the local term a gradient energy per electron C·x²·exp(−Φ), where x = |∇n|/n^(7/6) and Φ = a·C∞·x/C. In the theorems, P is Φ, aa is the constant a = 0.19195, Cc is the gradient coefficient C(n), and Cf is its high-density limit C∞.

For comparison, take a two-electron ion of nuclear charge Z, with the model density of two electrons in the hydrogenic 1s orbital. This state has mean energy Ē = −Z² + 5Z/8 and energy variance σ² = 53Z²/192; the first excited level without electron repulsion is E* = −5Z²/8. These values are taken as given. For Z ≥ 3, Temple's inequality bounds this density's correlation energy from below by −σ²/(E* − Ē). LZ denotes the expression −53Z/(24(3Z − 5)).
-/

open Real

namespace ThePGradientTermAndTemple

/-- For positive Φ, a, C and C∞, substituting x = CΦ/(aC∞) into the gradient energy per electron C·x²·exp(−aC∞x/C) gives C³/(a²C∞²)·Φ²·exp(−Φ). -/
theorem gradient_energy_per_electron_in_terms_of_exponent (P aa Cc Cf : ℝ) (hP : 0 < P) (haa : 0 < aa) (hCc : 0 < Cc) (hCf : 0 < Cf) :
    Cc * (Cc * P / (aa * Cf)) ^ 2 * exp ((-aa) * Cf * (Cc * P / (aa * Cf)) / Cc) = Cc ^ 3 / (aa ^ 2 * Cf ^ 2) * P ^ 2 * exp (-P) := by
  field_simp

/-- For Φ > 0, the derivative with respect to Φ of the factor Φ²·exp(−Φ) in the gradient energy is Φ(2 − Φ)·exp(−Φ). -/
theorem deriv_of_gradient_energy_shape_factor (P : ℝ) (hP : 0 < P) :
    deriv (fun P ↦ P ^ 2 * exp (-P)) P = P * (2 - P) * exp (-P) := by
  have hder : HasDerivAt (fun P ↦ P ^ 2 * exp (-P)) _ P :=
    ((hasDerivAt_id' _).fun_pow 2).fun_mul (hasDerivAt_id' _).fun_neg.exp
  rw [hder.deriv]
  ring

/-- For Z > 0 and nonzero denominators, the expression −σ²/(E* − Ē), with σ² = 53Z²/192, E* = −5Z²/8 and Ē = −Z² + 5Z/8, equals LZ = −53Z/(24(3Z − 5)). -/
theorem temple_bound_expression_closed_form (Z LZ : ℝ) (hZ : 0 < Z) (hne : 24 * (3 * Z - 5) ≠ 0)
    (hne1 : (-5) * Z ^ 2 / 8 - ((-Z ^ 2) + 5 * Z / 8) ≠ 0)
    (eLZ : LZ = (-53) * Z / (24 * (3 * Z - 5))) :
    (-(53 / 192)) * Z ^ 2 / ((-5) * Z ^ 2 / 8 - ((-Z ^ 2) + 5 * Z / 8)) = LZ := by
  subst eLZ
  field_simp
  ring

end ThePGradientTermAndTemple
